import Mathlib

/-!
# Free carbon in silicon carbonitride from bis(trimethylsilyl)carbodiimide

A hydrogen-free film SiC_xN_y has x carbon and y nitrogen atoms per silicon atom. Resolved into constituents, it holds, per silicon atom, y/4 units of Si₃N₄, 1 − 3y/4 of SiC and f = x − 1 + 3y/4 of free carbon. The atomic masses of Si, C and N are ms, mc and mz.

Deposition from bis(trimethylsilyl)carbodiimide is modelled by the reaction

½ Si₂C₇N₂H₁₈ → SiC_xN_y + u CH₄ + gk NH₃ + gh HCN + gp N₂ + gq H₂.

The coefficients count molecules released per silicon atom; negative values mean uptake. The element balances give x = 7/2 − u − gh, y = 1 − gk − gh − 2gp and u = (9 − 3gk − gh − 2gq)/4, hence f = 1 + gq/2 − 3(gh + gp)/2. Each theorem takes its own variables positive.
-/

open Real

namespace FreeCarbonInSiliconCarbonitrideFrom

/-- The masses of silicon nitride, silicon carbide and free carbon per silicon atom add up to the film's mass per silicon atom, ms + x·mc + y·mz. -/
theorem constituent_masses_sum_to_film_mass (x y ms mc mz : ℝ) (hx : 0 < x) (hy : 0 < y) (hms : 0 < ms) (hmc : 0 < mc) (hmz : 0 < mz) :
    y / 4 * (3 * ms + 4 * mz) + (1 - 3 * y / 4) * (ms + mc) + (x - 1 + 3 * y / 4) * mc = ms + x * mc + y * mz := by
  ring

/-- With f and y expressed through the gases released, the free carbon f minus its lower bound (3y − 1)/2 equals (gq + 3gk + 3gp)/2. -/
theorem free_carbon_minus_lower_bound (gk gh gp gq : ℝ) (hgk : 0 < gk) (hgh : 0 < gh) (hgp : 0 < gp) (hgq : 0 < gq) :
    1 + gq / 2 - 3 * (gh + gp) / 2 - (3 * (1 - gk - gh - 2 * gp) - 1) / 2 = (gq + 3 * gk + 3 * gp) / 2 := by
  ring

/-- When only methane and hydrogen cyanide leave, in the amounts u = (8 + y)/4 and gh = 1 − y, the carbon balance gives x = 1/2 + 3y/4. -/
theorem carbon_content_when_only_methane_and_hcn_leave (y : ℝ) (hy : 0 < y) :
    7 / 2 - (8 + y) / 4 - (1 - y) = 1 / 2 + 3 * y / 4 := by
  ring

/-- With f, y and u expressed through gk, gh, gp and gq, the upper bound 5/2 + 3y/4 minus the free carbon f equals u + gh, the carbon released as methane and hydrogen cyanide. -/
theorem upper_bound_minus_free_carbon_eq_carbon_released (gk gh gp gq : ℝ) (hgk : 0 < gk) (hgh : 0 < gh) (hgp : 0 < gp) (hgq : 0 < gq) :
    5 / 2 + 3 * (1 - gk - gh - 2 * gp) / 4 - (1 + gq / 2 - 3 * (gh + gp) / 2) = (9 - 3 * gk - gh - 2 * gq) / 4 + gh := by
  ring

/-- When the net hydrogen release is gq = 3(gh + gp) − 2, the free carbon f = 1 + gq/2 − 3(gh + gp)/2 is zero. -/
theorem free_carbon_vanishes_at_saturating_hydrogen_exchange (gh gp : ℝ) (hgh : 0 < gh) (hgp : 0 < gp) :
    1 + (3 * (gh + gp) - 2) / 2 - 3 * (gh + gp) / 2 = 0 := by
  ring

/-- When only ammonia and methane leave, in the amounts gk and u = (9 − 3gk)/4, the carbon balance gives x = 5/4 + 3gk/4. -/
theorem carbon_content_when_only_methane_and_ammonia_leave (gk : ℝ) (hgk : 0 < gk) :
    7 / 2 - (9 - 3 * gk) / 4 = 5 / 4 + 3 * gk / 4 := by
  ring

end FreeCarbonInSiliconCarbonitrideFrom
